import Mathlib

/-!
# Peak potential drop in a depleted elliptical transistor body

A transistor body, uniform along its channel, has an elliptical cross-section with semi-axes a and b. It is fully depleted, with uniform net dopant density N and permittivity ε_s, and its surface is an equipotential. The magnitude of the potential difference between an interior point and the surface is (qN/ε_s)·w, where q is the elementary charge, −∇²w = 1 inside the section and w = 0 on its boundary. Mell is the maximum of w, reached at the centre; it has the dimension of an area. The region where w exceeds a level t has area πab(1 − t/Mell), which decreases with t at the rate πab/Mell. For a simply connected section of area A, the isoperimetric upper bound on the maximum of w is A/(4π); here A = πab.
-/

open Real

namespace PeakPotentialDropInADepleted

/-- For the elliptical section, the rate at which the area above a level of w decreases with that level, minus 4π, equals 2π(a − b)²/(ab). -/
theorem ellipse_area_decrease_rate_sub_four_pi (a b Mell : ℝ) (ha : 0 < a) (hb : 0 < b)
    (eMell : Mell = a ^ 2 * b ^ 2 / (2 * (a ^ 2 + b ^ 2))) :
    π * a * b / Mell - 4 * π = 2 * π * (a - b) ^ 2 / (a * b) := by
  subst eMell
  field_simp
  ring

/-- The ratio of the maximum of w in the elliptical section to its isoperimetric bound is 2ab/(a² + b²). -/
theorem ellipse_peak_to_isoperimetric_bound_ratio (a b Mell : ℝ) (ha : 0 < a) (hb : 0 < b)
    (eMell : Mell = a ^ 2 * b ^ 2 / (2 * (a ^ 2 + b ^ 2))) :
    Mell / (π * a * b / (4 * π)) = 2 * a * b / (a ^ 2 + b ^ 2) := by
  subst eMell
  field_simp
  ring

end PeakPotentialDropInADepleted
